import Mathlib

/-!
# Hole injection and current multiplication in an open-base p-n-p structure

A one-dimensional p-n-p structure with an open n base blocks a voltage in steady state. One junction injects holes, the other is reverse biased. In the neutral base, holes move by diffusion at low injection; at the depletion edge their density is zero. There, u is the width of the neutral base, L the hole diffusion length, y the distance from the injecting junction, d0 the excess hole density at y = 0 and p0 the equilibrium hole density.

Electrons and holes have equal ionisation coefficients. The total current density J obeys J = io·J + at'·J + JL. Here io is the integral of the ionisation coefficient across the depletion layer, at' is the emitter efficiency times the base transport factor, and JL is the sum of the primary leakage contributions, before avalanche multiplication and transistor amplification.
-/

open Real

namespace HoleInjectionAndCurrentMultiplicationIn

/-- For the given excess hole profile in the neutral base, the negative derivative with respect to y at the injecting junction equals (d0·cosh(u/L) + p0) / (L·sinh(u/L)). -/
theorem neg_excess_hole_gradient_at_injecting_junction (u L d0 p0 : ℝ) (hu : 0 < u) (hL : 0 < L) (hd0 : 0 < d0) (hp0 : 0 < p0) :
    -deriv (fun y ↦ (d0 * sinh ((u - y) / L) - p0 * sinh (y / L)) / sinh (u / L)) 0 = (d0 * cosh (u / L) + p0) / (L * sinh (u / L)) := by
  have hder : HasDerivAt (fun y ↦ (d0 * sinh ((u - y) / L) - p0 * sinh (y / L)) / sinh (u / L)) _ 0 :=
    (((((hasDerivAt_id' _).const_sub u).div_const L).sinh.const_mul d0).fun_sub (((hasDerivAt_id' _).div_const L).sinh.const_mul p0)).div_const (sinh (u / L))
  rw [hder.deriv]
  simp
  ring

/-- The current density JL / (1 − io − at') can be written as M·JL / (1 − at'·M) with the multiplication factor M = 1 / (1 − io), provided that none of the denominators is zero. -/
theorem open_base_current_eq_multiplication_form (JL io at' : ℝ) (hJL : 0 < JL) (hio : 0 < io) (hat' : 0 < at') (hne : 1 - io - at' ≠ 0)
    (hne1 : 1 - at' / (1 - io) ≠ 0) (hne2 : 1 - io ≠ 0) :
    JL / (1 - io - at') = JL / (1 - io) / (1 - at' / (1 - io)) := by
  field_simp

end HoleInjectionAndCurrentMultiplicationIn
